import Mathlib

/-!
# Two steps for the Coulomb and hybrid integrals of H₂

In H₂, two nuclei a distance R apart carry normalised 1s orbitals a and b with a common exponent ζ > 0 (atomic units). The Coulomb integral J = (aa|bb) is the repulsion between the densities a² and b²; the hybrid integral L = (aa|ab) is that between a² and ab.

The variable w = ζR is the scaled internuclear distance, and y is ζ times the electron's distance from the nucleus carrying b. Evaluating L involves an inner integral of y·exp(−y) over y.

The symbol jf is the scaled Coulomb integral J/ζ, so w·jf = RJ. Its closed form, jf = 1/w − exp(−2w)(1/w + 11/8 + 3w/4 + w²/6), is taken as a premise. The symbol dl stands for δ = exp(−2w)(1 + 11w/8 + 3w²/4 + w³/6).
-/

open Real

namespace TwoStepsForTheCoulombAnd

/-- For y > 0, the derivative of −(1 + y)·exp(−y) with respect to y is y·exp(−y), the inner integrand of the hybrid integral. -/
theorem antiderivative_of_hybrid_inner_integrand (y : ℝ) (hy : 0 < y) :
    deriv (fun y ↦ -((1 + y) * exp (-y))) y = y * exp (-y) := by
  have hder : HasDerivAt (fun y ↦ -((1 + y) * exp (-y))) _ y :=
    (((hasDerivAt_id' _).const_add 1).fun_mul (hasDerivAt_id' _).fun_neg.exp).fun_neg
  rw [hder.deriv]
  ring

/-- For w > 0, the closed form of the Coulomb integral gives 1 − RJ = δ: the fractional reduction of J from the point-charge repulsion 1/R is exp(−2w)(1 + 11w/8 + 3w²/4 + w³/6). -/
theorem fractional_reduction_of_point_charge_repulsion (w dl jf : ℝ) (hw : 0 < w)
    (edl : dl = exp ((-2) * w) * (1 + 11 * w / 8 + 3 * w ^ 2 / 4 + w ^ 3 / 6))
    (ejf : jf = 1 / w - exp ((-2) * w) * (1 / w + 11 / 8 + 3 * w / 4 + w ^ 2 / 6)) :
    1 - w * jf = dl := by
  subst ejf edl
  field_simp
  ring

end TwoStepsForTheCoulombAnd
